import Mathlib

/-!
# Piezoresistance from valley repopulation in cubic semiconductors

Stress shifts the conduction valleys of a cubic crystal and redistributes its non-degenerate electrons among them. Total density, temperature and each valley's mobilities stay fixed, the valleys stay in mutual equilibrium, and shifts are linear in stress.

r = μ_t/μ_l is the mobility across a valley axis over that along it. For valleys on the cube axes, opposite valleys count as one, and y is the stress amplitude. u1, u2, u3 are the three valleys' energy shifts per unit y, divided by k_BT. For tension y along a cube axis, q11 is this quantity for the valley on that axis, q12 for each of the other two.

For four ⟨111⟩ valleys under tension along [111], x is the energy of the [111] valley above the other three, divided by k_BT. sigpar is the conductivity along [111] divided by qnμ_l (q elementary charge, n total electron density), and rr is the resistivity ratio ρ∥/ρ₀.
-/

open Real

namespace PiezoresistanceFromValleyRepopulationInCubic

/-- At zero stress, the fraction of electrons in the first of three valleys changes with stress at a rate of minus one third of the difference between u1 and the mean of u1, u2 and u3. -/
theorem deriv_valley_population_at_zero_stress (u1 u2 u3 : ℝ) (hu1 : 0 < u1) (hu2 : 0 < u2) (hu3 : 0 < u3) :
    deriv (fun y ↦ exp ((-u1) * y) / (exp ((-u1) * y) + exp ((-u2) * y) + exp ((-u3) * y))) 0 = (-(u1 - (u1 + u2 + u3) / 3)) / 3 := by
  have hder : HasDerivAt (fun y ↦ exp ((-u1) * y) / (exp ((-u1) * y) + exp ((-u2) * y) + exp ((-u3) * y))) _ 0 :=
    ((hasDerivAt_id' _).const_mul (-u1)).exp.fun_div ((((hasDerivAt_id' _).const_mul (-u1)).exp.fun_add ((hasDerivAt_id' _).const_mul (-u2)).exp).fun_add ((hasDerivAt_id' _).const_mul (-u3)).exp) (by positivity)
  rw [hder.deriv]
  field_simp
  ring

/-- For valleys on the cube axes, the derivative of the resistivity ratio ρ/ρ₀ along the tension, taken with respect to the tension at zero, is −2(q11 − q12)(r − 1)/(3(2r + 1)). -/
theorem longitudinal_piezoresistance_cube_axis_valleys (r q11 q12 : ℝ) (hr : 0 < r) (hq11 : 0 < q11) (hq12 : 0 < q12) :
    deriv (fun y ↦ (1 + 2 * r) / (3 * ((exp ((-q11) * y) + 2 * exp ((-q12) * y) * r) / (exp ((-q11) * y) + 2 * exp ((-q12) * y))))) 0 = (-2) * (q11 - q12) * (r - 1) / (3 * (2 * r + 1)) := by
  have hder : HasDerivAt (fun y ↦ (1 + 2 * r) / (3 * ((exp ((-q11) * y) + 2 * exp ((-q12) * y) * r) / (exp ((-q11) * y) + 2 * exp ((-q12) * y))))) _ 0 :=
    (hasDerivAt_const _ (1 + 2 * r)).fun_div (((((hasDerivAt_id' _).const_mul (-q11)).exp.fun_add ((((hasDerivAt_id' _).const_mul (-q12)).exp.const_mul 2).mul_const r)).fun_div (((hasDerivAt_id' _).const_mul (-q11)).exp.fun_add (((hasDerivAt_id' _).const_mul (-q12)).exp.const_mul 2)) (by positivity)).const_mul 3) (by positivity)
  rw [hder.deriv]
  field_simp
  ring

/-- For valleys on the cube axes, the derivative of the resistivity ratio ρ/ρ₀ along a cube axis perpendicular to the tension, taken with respect to the tension at zero, is (q11 − q12)(r − 1)/(3(2r + 1)). -/
theorem transverse_piezoresistance_cube_axis_valleys (r q11 q12 : ℝ) (hr : 0 < r) (hq11 : 0 < q11) (hq12 : 0 < q12) :
    deriv (fun y ↦ (1 + 2 * r) / (3 * ((exp ((-q11) * y) * r + exp ((-q12) * y) * (1 + r)) / (exp ((-q11) * y) + 2 * exp ((-q12) * y))))) 0 = (q11 - q12) * (r - 1) / (3 * (2 * r + 1)) := by
  have hder : HasDerivAt (fun y ↦ (1 + 2 * r) / (3 * ((exp ((-q11) * y) * r + exp ((-q12) * y) * (1 + r)) / (exp ((-q11) * y) + 2 * exp ((-q12) * y))))) _ 0 :=
    (hasDerivAt_const _ (1 + 2 * r)).fun_div ((((((hasDerivAt_id' _).const_mul (-q11)).exp.mul_const r).fun_add (((hasDerivAt_id' _).const_mul (-q12)).exp.mul_const (1 + r))).fun_div (((hasDerivAt_id' _).const_mul (-q11)).exp.fun_add (((hasDerivAt_id' _).const_mul (-q12)).exp.const_mul 2)) (by positivity)).const_mul 3) (by positivity)
  rw [hder.deriv]
  field_simp
  ring

/-- For four ⟨111⟩ valleys under tension along [111], the Boltzmann-weighted conductivity along [111] gives the resistivity ratio ρ∥/ρ₀ = (2r + 1)(3 + e⁻ˣ)/(8r + 1 + 3e⁻ˣ). -/
theorem resistivity_ratio_body_diagonal_tension (r x rr sigpar : ℝ) (hr : 0 < r) (hx : 0 < x) (hne : 3 * sigpar ≠ 0)
    (err : rr = (2 * r + 1) * (3 + exp (-x)) / (8 * r + 1 + 3 * exp (-x)))
    (esigpar : sigpar = (exp (-x) + 3 * (r + (1 - r) / 9)) / (exp (-x) + 3)) :
    (1 + 2 * r) / (3 * sigpar) = rr := by
  subst esigpar err
  grind

end PiezoresistanceFromValleyRepopulationInCubic
